import Mathlib

/-!
# Diagonal elements and separatrix of the rank-4 operator of an octahedral spherical top

An octahedral spherical top's manifold of angular momentum J (units of ħ) is split by T = Jx⁴ + Jy⁴ + Jz⁴ − (3/5)X² + X/5, where X = J(J+1) and the body-fixed axes are fourfold axes. K is the eigenvalue of Jz. With J± = Jx ± iJy, take ⟨K+1|J₊|K⟩ = √a(K), where a(K) = X − K(K+1).

The symbol six is the diagonal element in |K⟩ of the sum of the six orderings of two J₊ and two J₋. That of Jx⁴ + Jy⁴ is taken as six/8, and dgen is the closed form of ⟨K|T|K⟩.

For large J, T/(J+½)⁴ becomes the energy surface f = x⁴ + y⁴ + z⁴ − (3/5)(x² + y² + z²)², with (x, y, z) the unit vector along the angular momentum. Its saddles lie on the separatrix f = −1/10. The theorems are polynomial identities in real variables.
-/

open Real

namespace DiagonalElementsAndSeparatrixOfThe

/-- The diagonal contribution of the six orderings of two J₊ and two J₋, a(K)a(K+1) + a(K−1)a(K−2) + (a(K) + a(K−1))², equals 6(X − K²)² − 4X + 10K². -/
theorem six_orderings_sum_closed_form (K X six : ℝ) (hX : 0 < X)
    (esix : six = (X - K * (K + 1)) * (X - (K + 1) * (K + 2)) + (X - (K - 1) * K) * (X - (K - 2) * (K - 1)) + (2 * X - K * (K + 1) - (K - 1) * K) ^ 2) :
    six = 6 * (X - K ^ 2) ^ 2 - 4 * X + 10 * K ^ 2 := by
  subst esix
  ring

/-- The contributions to the diagonal element of T, six/8 + K⁴ − (3/5)X² + X/5, add up to (7/4)K⁴ − ((3/2)X − 5/4)K² + (3/20)X² − (3/10)X. -/
theorem rank_four_diagonal_element_closed_form (K X dgen six : ℝ) (hX : 0 < X)
    (edgen : dgen = 7 / 4 * K ^ 4 - (3 / 2 * X - 5 / 4) * K ^ 2 + 3 / 20 * X ^ 2 - 3 / 10 * X)
    (esix : six = (X - K * (K + 1)) * (X - (K + 1) * (K + 2)) + (X - (K - 1) * K) * (X - (K - 2) * (K - 1)) + (2 * X - K * (K + 1) - (K - 1) * K) ^ 2) :
    six / 8 + K ^ 4 - 3 / 5 * X ^ 2 + X / 5 = dgen := by
  subst esix edgen
  ring

/-- For all real x, y, z, f + (x² + y² + z²)²/10 equals −½(x + y + z)(−x + y + z)(x − y + z)(x + y − z). On the unit sphere the left side is f + 1/10, which vanishes on the separatrix. -/
theorem separatrix_polynomial_factors_into_linear_forms (x y z f : ℝ) (ef : f = x ^ 4 + y ^ 4 + z ^ 4 - 3 / 5 * (x ^ 2 + y ^ 2 + z ^ 2) ^ 2) :
    f + (x ^ 2 + y ^ 2 + z ^ 2) ^ 2 / 10 = (-(x + y + z)) * ((-x) + y + z) * (x - y + z) * (x + y - z) / 2 := by
  subst ef
  ring

end DiagonalElementsAndSeparatrixOfThe
